import Mathlib

/-!
# Torsional micromirror: derivative of the capacitance with respect to tilt

A rigid conducting mirror tilts by an angle θ about a fixed axis towards a flat electrode, which lies a distance d below it at rest. The electrode starts directly beneath the axis, extends a width a to one side and has length b along the axis. The gap is vacuum, edge fields are omitted, and angles are small (leading order in d/a). The variable u = aθ/d is the fraction of the gap closed at the electrode's outer edge; the tilted mirror has 0 < u < 1. The capacitance is then (ε₀ab/d)·c(u), where ε₀ is the vacuum permittivity, c(u) = −log(1 − u)/u and log is the natural logarithm. At fixed voltage the electric torque is proportional to dc/du. The theorems compute the derivatives with respect to u of c and of the auxiliary function g(u) = u/(1 − u) + log(1 − u).
-/

open Real

namespace TorsionalMicromirrorDerivativeOfTheCapacitance

/-- For u > 0 and u ≠ 1, the normalized capacitance c(u) = −log(1 − u)/u has the derivative g(u)/u² with respect to u, where g(u) = u/(1 − u) + log(1 − u). -/
theorem deriv_normalized_capacitance (u : ℝ) (hu : 0 < u) (hne : 1 - u ≠ 0) :
    deriv (fun u ↦ (-log (1 - u)) / u) u = (u / (1 - u) + log (1 - u)) / u ^ 2 := by
  have hder : HasDerivAt (fun u ↦ (-log (1 - u)) / u) _ u :=
    (((hasDerivAt_id' _).const_sub 1).log hne).fun_neg.fun_div (hasDerivAt_id' _) (by positivity)
  rw [hder.deriv]
  ring

/-- For u > 0 and u ≠ 1, the numerator g(u) = u/(1 − u) + log(1 − u) of the capacitance slope dc/du has the derivative u/(1 − u)² with respect to u. -/
theorem deriv_capacitance_slope_numerator (u : ℝ) (hu : 0 < u) (hne : 1 - u ≠ 0) (hne1 : (1 - u) ^ 2 ≠ 0) :
    deriv (fun u ↦ u / (1 - u) + log (1 - u)) u = u / (1 - u) ^ 2 := by
  have hder : HasDerivAt (fun u ↦ u / (1 - u) + log (1 - u)) _ u :=
    ((hasDerivAt_id' _).fun_div ((hasDerivAt_id' _).const_sub 1) hne).fun_add (((hasDerivAt_id' _).const_sub 1).log hne)
  rw [hder.deriv]
  field_simp
  ring

end TorsionalMicromirrorDerivativeOfTheCapacitance
